import Mathlib

/-!
# Growth of a protrusion during cadmium plating at the limiting current

Cadmium is plated at the limiting current. Ions reach the flat base and the tip of an isolated protrusion separately, by quasi-steady one-dimensional diffusion. Their concentration falls linearly from the bulk value Cs to zero at the metal. The diffusion layer ends at a fixed distance d above the advancing base. Each surface rises at the metal's molar volume Vs times the ion diffusivity Ds times the concentration gradient.

The protrusion's height is y, its initial height ks, the plating time ts and the base's speed vs. In the concentration profiles, Cs·x/d over the base and Cs·(x − y)/(d − y) over the tip, x is the distance above the base; in the last theorem, x is the protrusion's height. The time constant is τ = d²/(Vs·Ds·Cs). All variables are positive, and y ≠ d.
-/

open Real

namespace GrowthOfAProtrusionDuringCadmium

/-- If the base rises at speed vs and the tip at vs·d/(d − y), the tip's speed exceeds the base's by vs·y/(d − y). -/
theorem tip_speed_minus_base_speed (vs y d : ℝ) (hvs : 0 < vs) (hy : 0 < y) (hd : 0 < d) (hne : d - y ≠ 0) :
    vs * d / (d - y) - vs = vs * y / (d - y) := by
  field_simp
  ring

/-- The linear concentration profile over the tip is zero at the tip's surface, x = y. -/
theorem tip_profile_vanishes_at_tip (Cs y d : ℝ) (hCs : 0 < Cs) (hy : 0 < y) (hd : 0 < d) (hne : d - y ≠ 0) :
    Cs * (y - y) / (d - y) = 0 := by
  ring

/-- The linear concentration profile over the tip equals the bulk concentration Cs at the edge of the diffusion layer, x = d. -/
theorem tip_profile_equals_bulk_at_layer_edge (Cs y d : ℝ) (hCs : 0 < Cs) (hy : 0 < y) (hd : 0 < d) (hne : d - y ≠ 0) :
    Cs * (d - y) / (d - y) = Cs := by
  field_simp

/-- The diffusion-limited speed of the tip minus that of the base, each computed from the gradient of its linear concentration profile, is Vs·Ds·Cs·y/(d·(d − y)). -/
theorem protrusion_growth_rate_from_concentration_gradients (x Ds Cs Vs y d : ℝ) (hx : 0 < x) (hDs : 0 < Ds) (hCs : 0 < Cs) (hVs : 0 < Vs)
    (hy : 0 < y) (hd : 0 < d) (hne : d - y ≠ 0) (hne1 : d * (d - y) ≠ 0) :
    Vs * Ds * deriv (fun x ↦ Cs * (x - y) / (d - y)) x - Vs * Ds * deriv (fun x ↦ Cs * x / d) x = Vs * Ds * Cs * y / (d * (d - y)) := by
  have hder1 : HasDerivAt (fun x ↦ Cs * (x - y) / (d - y)) _ x :=
    (((hasDerivAt_id' _).sub_const y).const_mul Cs).div_const (d - y)
  have hder2 : HasDerivAt (fun x ↦ Cs * x / d) _ x :=
    ((hasDerivAt_id' _).const_mul Cs).div_const d
  rw [hder1.deriv, hder2.deriv]
  field_simp
  ring

/-- The time derivative of exp(ts/τ), with τ = d²/(Vs·Ds·Cs), is Vs·Ds·Cs/d² times the exponential itself. -/
theorem exponential_solves_linearised_growth_law (Ds Cs Vs ts d : ℝ) (hDs : 0 < Ds) (hCs : 0 < Cs) (hVs : 0 < Vs) (hts : 0 < ts)
    (hd : 0 < d) :
    deriv (fun ts ↦ exp (ts / (d ^ 2 / (Vs * Ds * Cs)))) ts = Vs * Ds * Cs / d ^ 2 * exp (ts / (d ^ 2 / (Vs * Ds * Cs))) := by
  have hder : HasDerivAt (fun ts ↦ exp (ts / (d ^ 2 / (Vs * Ds * Cs)))) _ ts :=
    ((hasDerivAt_id' _).div_const (d ^ 2 / (Vs * Ds * Cs))).exp
  rw [hder.deriv]
  field_simp

/-- The expression τ·(ln(x/ks) − (x − ks)/d) for the time to grow from height ks to height x has derivative d·(d − x)/(Vs·Ds·Cs·x) with respect to x. For x ≠ d, this is the reciprocal of the growth rate without linearisation. -/
theorem derivative_of_plating_time_with_respect_to_height (x Ds Cs Vs ks d : ℝ) (hx : 0 < x) (hDs : 0 < Ds) (hCs : 0 < Cs) (hVs : 0 < Vs)
    (hks : 0 < ks) (hd : 0 < d) :
    deriv (fun x ↦ d ^ 2 / (Vs * Ds * Cs) * (log (x / ks) - (x - ks) / d)) x = d * (d - x) / (Vs * Ds * Cs * x) := by
  have hder : HasDerivAt (fun x ↦ d ^ 2 / (Vs * Ds * Cs) * (log (x / ks) - (x - ks) / d)) _ x :=
    ((((hasDerivAt_id' _).div_const ks).log (by positivity)).fun_sub (((hasDerivAt_id' _).sub_const ks).div_const d)).const_mul (d ^ 2 / (Vs * Ds * Cs))
  rw [hder.deriv]
  field_simp

end GrowthOfAProtrusionDuringCadmium
